import Mathlib

/-!
# Growth law of a swelling silylated resist layer

A reagent silylates a planar resist film of initial thickness h0, diffusing (diffusivity Dd) through the converted layer to a sharp front with reaction velocity kk. Conversion multiplies thicknesses by sw. Nn counts sites per unswollen volume, each binding one molecule; Cs is the fixed reagent concentration, per swollen volume, just inside the surface. The consumed (unswollen) depth is xx now and xp earlier. Ll is the silylated thickness, zc the depth below the outer surface. For small ε = sw·Cs/Nn, the concentration profile is taken as quasi-steady, hence linear, with front concentration Cfq = Cs/(1 + kk·Ll/Dd). The length and time scales are ell = Dd/kk and tc = Nn·Dd/(sw·kk²·Cs). At time tt, the growth law gives the silylated thickness Ls = ell·(√(1 + 2·tt/tc) − 1) and the consumed depth xs = Ls/sw.
-/

open Real

namespace GrowthLawOfASwellingSilylated

/-- The height of the outer surface minus the height of the polymer sheet converted at consumed depth xp equals sw·xp, whatever the present consumed depth xx. -/
theorem converted_sheet_stays_at_fixed_depth (xx xp h0 sw : ℝ) (hxx : 0 < xx) (hxp : 0 < xp) (hh0 : 0 < h0) (hsw : 0 < sw) :
    h0 + (sw - 1) * xx - (h0 - xx + sw * (xx - xp)) = sw * xp := by
  ring

/-- The coefficient ell²/(Dd·tc) of the time derivative in the scaled diffusion equation equals ε = sw·Cs/Nn. -/
theorem scaled_time_derivative_coefficient_eq_epsilon (Dd kk sw Nn Cs ell tc : ℝ) (hDd : 0 < Dd) (hkk : 0 < kk) (hsw : 0 < sw) (hNn : 0 < Nn)
    (hCs : 0 < Cs) (eell : ell = Dd / kk) (etc : tc = Nn * Dd / (sw * kk ^ 2 * Cs)) :
    ell ^ 2 / (Dd * tc) = sw * Cs / Nn := by
  subst etc eell
  field_simp

/-- The coefficient ell/(kk·tc) of the term in the scaled front condition that fills newly formed layer with free reagent equals ε = sw·Cs/Nn. -/
theorem scaled_filling_coefficient_eq_epsilon (Dd kk sw Nn Cs ell tc : ℝ) (hDd : 0 < Dd) (hkk : 0 < kk) (hsw : 0 < sw) (hNn : 0 < Nn)
    (hCs : 0 < Cs) (eell : ell = Dd / kk) (etc : tc = Nn * Dd / (sw * kk ^ 2 * Cs)) :
    ell / (kk * tc) = sw * Cs / Nn := by
  subst etc eell
  field_simp

/-- The coefficient sw·kk·Cs·tc/(Nn·ell) in the scaled equation for the advance of the front equals 1. -/
theorem scaled_front_advance_coefficient_eq_one (Dd kk sw Nn Cs ell tc : ℝ) (hDd : 0 < Dd) (hkk : 0 < kk) (hsw : 0 < sw) (hNn : 0 < Nn)
    (hCs : 0 < Cs) (eell : ell = Dd / kk) (etc : tc = Nn * Dd / (sw * kk ^ 2 * Cs)) :
    sw * kk * Cs * tc / (Nn * ell) = 1 := by
  subst etc eell
  field_simp

/-- For the linear profile running from Cs at the surface to Cfq at depth Ll, the diffusive flux, −Dd times the derivative of the concentration with respect to zc, equals the reaction rate per unit area at the front, kk·Cfq. -/
theorem linear_profile_flux_eq_reaction_rate (zc Dd kk Cs Ll Cfq : ℝ) (hzc : 0 < zc) (hDd : 0 < Dd) (hkk : 0 < kk) (hCs : 0 < Cs)
    (hLl : 0 < Ll) (eCfq : Cfq = Cs / (1 + kk * Ll / Dd)) :
    (-Dd) * deriv (fun zc ↦ Cs - (Cs - Cs / (1 + kk * Ll / Dd)) * zc / Ll) zc = kk * Cfq := by
  subst eCfq
  have hder : HasDerivAt (fun zc ↦ Cs - (Cs - Cs / (1 + kk * Ll / Dd)) * zc / Ll) _ zc :=
    (((hasDerivAt_id' _).const_mul (Cs - Cs / (1 + kk * Ll / Dd))).div_const Ll).const_sub Cs
  rw [hder.deriv]
  field_simp
  ring

/-- The quasi-steady reaction rate per unit area, kk·Cfq, equals Cs divided by the sum of the reaction resistance 1/kk and the diffusion resistance Ll/Dd. -/
theorem reaction_rate_from_resistances_in_series (Dd kk Cs Ll Cfq : ℝ) (hDd : 0 < Dd) (hkk : 0 < kk) (hCs : 0 < Cs) (hLl : 0 < Ll)
    (eCfq : Cfq = Cs / (1 + kk * Ll / Dd)) :
    kk * Cfq = Cs / (1 / kk + Ll / Dd) := by
  subst eCfq
  field_simp

/-- At positive times, the consumed depth xs given by the growth law satisfies the quasi-steady rate equation: Nn times its derivative with respect to tt equals Cs/(1/kk + sw·xs/Dd). -/
theorem growth_law_satisfies_front_rate_equation (tt Dd kk sw Nn Cs Ls xs : ℝ) (htt : 0 < tt) (hDd : 0 < Dd) (hkk : 0 < kk) (hsw : 0 < sw)
    (hNn : 0 < Nn) (hCs : 0 < Cs) (hne : 1 / kk + sw * xs / Dd ≠ 0)
    (eLs : Ls = Dd / kk * (√(1 + 2 * sw * kk ^ 2 * Cs * tt / (Nn * Dd)) - 1))
    (exs : xs = Ls / sw) :
    Nn * deriv (fun tt ↦ Dd / kk * (√(1 + 2 * sw * kk ^ 2 * Cs * tt / (Nn * Dd)) - 1) / sw) tt = Cs / (1 / kk + sw * xs / Dd) := by
  subst exs eLs
  have hder : HasDerivAt (fun tt ↦ Dd / kk * (√(1 + 2 * sw * kk ^ 2 * Cs * tt / (Nn * Dd)) - 1) / sw) _ tt :=
    (((((((hasDerivAt_id' _).const_mul (2 * sw * kk ^ 2 * Cs)).div_const (Nn * Dd)).const_add 1).sqrt (by positivity)).sub_const 1).const_mul (Dd / kk)).div_const sw
  rw [hder.deriv]
  grind

/-- At time 3·tc/2, the growth law gives the silylated thickness ell = Dd/kk. -/
theorem thickness_eq_length_scale_at_three_halves_tc (Dd kk sw Nn Cs ell tc : ℝ) (hDd : 0 < Dd) (hkk : 0 < kk) (hsw : 0 < sw) (hNn : 0 < Nn)
    (hCs : 0 < Cs) (eell : ell = Dd / kk) (etc : tc = Nn * Dd / (sw * kk ^ 2 * Cs)) :
    Dd / kk * (√(1 + 2 * sw * kk ^ 2 * Cs * (3 * tc / 2) / (Nn * Dd)) - 1) = ell := by
  subst etc eell
  field_simp
  ring

end GrowthLawOfASwellingSilylated
